import Mathlib

/-!
# Diode thermometer with series resistance: three-current readings and a misapplied scale correction

A forward-biased diode serves as a thermometer: its temperature is obtained from the differences between voltages measured at different currents. An ohmic resistance in series with the junction adds to each voltage and raises the two-current temperature reading by an offset that does not depend on temperature.

Three currents, each r times the previous one, give the voltages y1, y2 and y3, in order of increasing current. The combination r·(y2 − y1) − (y3 − y2) is used because the ohmic drops cancel in it.

For the two-current reading, g is the true absolute temperature of the junction and b the positive offset, so the reading is g + b. A scale factor h/(h + b) makes the reading correct at the absolute calibration temperature h.
-/

open Real

namespace DiodeThermometerWithSeriesResistanceThree

/-- The partial derivatives of the combination r·(y2 − y1) − (y3 − y2) with respect to the three measured voltages have squares that add up to 2(r² + r + 1). -/
theorem sum_sq_voltage_sensitivities_three_currents (r y1 y2 y3 : ℝ) (hr : 0 < r) (hy1 : 0 < y1) (hy2 : 0 < y2) (hy3 : 0 < y3) :
    (deriv (fun y1 ↦ r * (y2 - y1) - (y3 - y2)) y1) ^ 2 + (deriv (fun y2 ↦ r * (y2 - y1) - (y3 - y2)) y2) ^ 2 + (deriv (fun y3 ↦ r * (y2 - y1) - (y3 - y2)) y3) ^ 2 = 2 * (r ^ 2 + r + 1) := by
  have hder1 : HasDerivAt (fun y1 ↦ r * (y2 - y1) - (y3 - y2)) _ y1 :=
    (((hasDerivAt_id' _).const_sub y2).const_mul r).sub_const (y3 - y2)
  have hder2 : HasDerivAt (fun y2 ↦ r * (y2 - y1) - (y3 - y2)) _ y2 :=
    (((hasDerivAt_id' _).sub_const y1).const_mul r).fun_sub ((hasDerivAt_id' _).const_sub y3)
  have hder3 : HasDerivAt (fun y3 ↦ r * (y2 - y1) - (y3 - y2)) _ y3 :=
    ((hasDerivAt_id' _).sub_const y2).const_sub (r * (y2 - y1))
  rw [hder1.deriv, hder2.deriv, hder3.deriv]
  ring

/-- If the reading g + b is multiplied by the scale factor h/(h + b), the result differs from the true temperature g by b·(h − g)/(h + b). -/
theorem temperature_error_after_scaling_offset_reading (b g h : ℝ) (hb : 0 < b) (hg : 0 < g) (hh : 0 < h) :
    (g + b) * h / (h + b) - g = b * (h - g) / (h + b) := by
  field_simp
  ring

end DiodeThermometerWithSeriesResistanceThree
